import Mathlib

/-!
# Antimony between silicon and its oxide: chemical potential and temperature slopes

Antimony is shared between silicon and the oxide grown on it, in local equilibrium at constant pressure. For dilute antimony in either phase, Cx is its concentration, Nx the density of sites, gx the standard free energy per antimony atom without the entropy of arrangement over sites, and tx the thermal energy kT. In silicon, gx includes the donated electron at the intrinsic Fermi level.

The absolute temperature is tt, and t0 is a reference temperature. The differences h0 in enthalpy and s0 in entropy at t0, and c0 in heat capacity, are per antimony atom, oxide minus silicon; c0 is constant. The constant linear expansion coefficients are a1 for silicon and a2 for oxide, and each phase keeps its number of sites. The factor −tt² turns a derivative with respect to tt into one with respect to 1/tt.
-/

open Real

namespace AntimonyBetweenSiliconAndItsOxide

/-- The derivative of the dilute free energy per volume, Cx·gx + tx·(Cx·ln(Cx/Nx) − Cx), with respect to the concentration Cx is the chemical potential gx + tx·ln(Cx/Nx). -/
theorem dilute_chemical_potential_from_free_energy_density (Cx Nx gx tx : ℝ) (hCx : 0 < Cx) (hNx : 0 < Nx) (hgx : 0 < gx) (htx : 0 < tx) :
    deriv (fun Cx ↦ Cx * gx + tx * (Cx * log (Cx / Nx) - Cx)) Cx = gx + tx * log (Cx / Nx) := by
  have hder : HasDerivAt (fun Cx ↦ Cx * gx + tx * (Cx * log (Cx / Nx) - Cx)) _ Cx :=
    ((hasDerivAt_id' _).mul_const gx).fun_add ((((hasDerivAt_id' _).fun_mul (((hasDerivAt_id' _).div_const Nx).log (by positivity))).fun_sub (hasDerivAt_id' _)).const_mul tx)
  rw [hder.deriv]
  field_simp
  ring

/-- For a constant heat capacity difference c0, the derivative of the standard free energy difference divided by tt, taken with respect to 1/tt, is the enthalpy difference h0 + c0·(tt − t0). -/
theorem gibbs_helmholtz_with_constant_heat_capacity_difference (tt t0 h0 s0 c0 : ℝ) (htt : 0 < tt) (ht0 : 0 < t0) (hh0 : 0 < h0) (hs0 : 0 < s0)
    (hc0 : 0 < c0) :
    (-tt ^ 2) * deriv (fun tt ↦ (h0 - tt * s0 + c0 * (tt - t0 - tt * log (tt / t0))) / tt) tt = h0 + c0 * (tt - t0) := by
  have hder : HasDerivAt (fun tt ↦ (h0 - tt * s0 + c0 * (tt - t0 - tt * log (tt / t0))) / tt) _ tt :=
    ((((hasDerivAt_id' _).mul_const s0).const_sub h0).fun_add ((((hasDerivAt_id' _).sub_const t0).fun_sub ((hasDerivAt_id' _).fun_mul (((hasDerivAt_id' _).div_const t0).log (by positivity)))).const_mul c0)).fun_div (hasDerivAt_id' _) (by positivity)
  rw [hder.deriv]
  field_simp
  ring

/-- The thermal expansion term −3·(a1 − a2)·tt in the logarithm of the silicon-to-oxide site density ratio has the slope 3·tt²·(a1 − a2) with respect to 1/tt. -/
theorem thermal_expansion_slope_of_log_site_ratio (tt a1 a2 : ℝ) (htt : 0 < tt) (ha1 : 0 < a1) (ha2 : 0 < a2) :
    (-tt ^ 2) * deriv (fun tt ↦ (-3) * (a1 - a2) * tt) tt = 3 * tt ^ 2 * (a1 - a2) := by
  have hder : HasDerivAt (fun tt ↦ (-3) * (a1 - a2) * tt) _ tt :=
    (hasDerivAt_id' _).const_mul ((-3) * (a1 - a2))
  rw [hder.deriv]
  ring

end AntimonyBetweenSiliconAndItsOxide
